import Mathlib

/-!
# Orbital coupling matrix of the split-off band in a cubic semiconductor

In a six-band model of the valence bands of a cubic semiconductor, the wavevector k enters through a term γ₁ħ²k²/2m₀ and a real symmetric 3×3 matrix D acting on the p-like orbitals X, Y, Z. To second order in D, the split-off band Γ₇ is shifted by tr D/3 + tr D²/(3Δ), where Δ is the spin-orbit splitting and hole energy is counted as positive.

The symbols x, y, z are the components of k along the cubic axes, each multiplied by ħ/√(2m₀), with m₀ the free-electron mass. Their sum of squares is r2 = ħ²k²/2m₀, an energy. g2 and g3 are the Luttinger parameters γ₂ and γ₃, taken as positive. Dxx, Dyy, Dzz are the diagonal elements of D, and Dxy, Dyz, Dzx the off-diagonal ones; their expressions in x, y, z are premises.
-/

open Real

namespace OrbitalCouplingMatrixOfTheSplit

/-- The diagonal elements Dxx and Dyy add up to −Dzz, so the trace of D is zero. -/
theorem orbital_matrix_is_traceless (x y z g2 r2 Dxx Dyy Dzz : ℝ) (hg2 : 0 < g2) (er2 : r2 = x ^ 2 + y ^ 2 + z ^ 2)
    (eDxx : Dxx = g2 * (6 * x ^ 2 - 2 * r2)) (eDyy : Dyy = g2 * (6 * y ^ 2 - 2 * r2))
    (eDzz : Dzz = g2 * (6 * z ^ 2 - 2 * r2)) :
    Dxx + Dyy = -Dzz := by
  subst eDzz eDyy eDxx er2
  ring

/-- One third of the trace of D² is the sum of an isotropic term 8·g2²·r2² and a cubic term 24·(g3² − g2²)·(x²y² + y²z² + z²x²). -/
theorem third_of_trace_of_squared_orbital_matrix (x y z g2 g3 r2 Dxx Dxy Dyy Dyz Dzx Dzz : ℝ) (hg2 : 0 < g2) (hg3 : 0 < g3)
    (er2 : r2 = x ^ 2 + y ^ 2 + z ^ 2) (eDxx : Dxx = g2 * (6 * x ^ 2 - 2 * r2))
    (eDxy : Dxy = 6 * g3 * x * y) (eDyy : Dyy = g2 * (6 * y ^ 2 - 2 * r2))
    (eDyz : Dyz = 6 * g3 * y * z) (eDzx : Dzx = 6 * g3 * z * x)
    (eDzz : Dzz = g2 * (6 * z ^ 2 - 2 * r2)) :
    (Dxx ^ 2 + Dyy ^ 2 + Dzz ^ 2 + 2 * (Dxy ^ 2 + Dyz ^ 2 + Dzx ^ 2)) / 3 = 8 * (g2 ^ 2 * r2 ^ 2 + 3 * (g3 ^ 2 - g2 ^ 2) * (x ^ 2 * y ^ 2 + y ^ 2 * z ^ 2 + z ^ 2 * x ^ 2)) := by
  subst eDzz eDzx eDyz eDyy eDxy eDxx er2
  ring

end OrbitalCouplingMatrixOfTheSplit
